import Mathlib

/-!
# Resistance drift of a phase-change cell after a temperature step

The resistance of a phase-change memory cell drifts upwards as its amorphous section relaxes. The cell ages for a time t1 at one temperature and is then switched instantly to another, T₂. Relaxation is described by a front energy, which separates relaxed from unrelaxed barriers and is taken as the whole state of the cell. The logarithm of the resistance R at T₂ is assumed to rise linearly with this front, by 1 for each energy E_s.

The drift after the step is then ln(R/R_s) = p · log(1 + t/b), where R_s is the resistance at T₂ just after the step and t is the time since the step. The equivalent age b is the time at T₂ that would bring a fresh cell to the front reached at the step. The drift exponent is p = kT₂/E_s, with Boltzmann's constant k.
-/

open Real

namespace ResistanceDriftOfAPhaseChange

/-- The slope of ln R against ln t, with t counted from the temperature step, is p · t/(t + b). -/
theorem drift_slope_against_log_time_since_step (t b p : ℝ) (ht : 0 < t) (hb : 0 < b) (hp : 0 < p) :
    t * deriv (fun t ↦ p * log (1 + t / b)) t = p * t / (t + b) := by
  have hder : HasDerivAt (fun t ↦ p * log (1 + t / b)) _ t :=
    ((((hasDerivAt_id' _).div_const b).const_add 1).log (by positivity)).const_mul p
  rw [hder.deriv]
  field_simp
  ring

/-- The slope of ln R against ln(t1 + t), with time counted from the start of ageing before the step, is p · (t1 + t)/(t + b). -/
theorem drift_slope_against_log_total_time (t t1 b p : ℝ) (ht : 0 < t) (ht1 : 0 < t1) (hb : 0 < b) (hp : 0 < p) :
    (t1 + t) * deriv (fun t ↦ p * log (1 + t / b)) t = p * (t1 + t) / (t + b) := by
  have hder : HasDerivAt (fun t ↦ p * log (1 + t / b)) _ t :=
    ((((hasDerivAt_id' _).div_const b).const_add 1).log (by positivity)).const_mul p
  rw [hder.deriv]
  field_simp
  ring

end ResistanceDriftOfAPhaseChange
